import Mathlib

/-!
# The spin coefficient of the boost generator in Foldy's form of the Poincaré algebra

A free particle has mass m > 0, momentum p, spin S and energy E = √(p² + m²), with ħ = c = 1. With canonical position X and time t, its boost generator is K = (XE + EX)/2 − f(E) S×p − tp. The commutator of two boosts takes the Poincaré form [Kᵢ, Kⱼ] = −iεᵢⱼₖJₖ, with J = X×p + S, if 2Ef + p²f′ = 1 and f′ + f² = 0, where f′ = df/dE. Foldy's choice is f = 1/(E + m). The theorems concern these two conditions.

In the theorems, m is the mass and en is the energy E, so en² − m² stands for p². Derivatives are taken with respect to en at fixed m. The variable y is the value f(E) of an unspecified coefficient function.
-/

open Real

namespace TheSpinCoefficientOfTheBoost

/-- The derivative of f = 1/(E + m) with respect to the energy is −1/(E + m)². This is the condition f′ + f² = 0. -/
theorem spin_coefficient_deriv_eq_neg_square (m en : ℝ) (hm : 0 < m) (hen : 0 < en) :
    deriv (fun en ↦ 1 / (en + m)) en = (-1) / (en + m) ^ 2 := by
  have hder : HasDerivAt (fun en ↦ 1 / (en + m)) _ en :=
    (hasDerivAt_const _ 1).fun_div ((hasDerivAt_id' _).add_const m) (by positivity)
  rw [hder.deriv]
  ring

/-- The coefficient f = 1/(E + m) satisfies 2Ef + p²f′ = 1, with p² written as E² − m². -/
theorem spin_coefficient_satisfies_first_boost_condition (m en : ℝ) (hm : 0 < m) (hen : 0 < en) :
    2 * en / (en + m) + (en ^ 2 - m ^ 2) * deriv (fun en ↦ 1 / (en + m)) en = 1 := by
  have hder : HasDerivAt (fun en ↦ 1 / (en + m)) _ en :=
    (hasDerivAt_const _ 1).fun_div ((hasDerivAt_id' _).add_const m) (by positivity)
  rw [hder.deriv]
  field_simp
  ring

/-- The quadratic 1 − 2Ey + (E² − m²)y², which is 1 − 2Ef − p²f′ with f = y and f′ replaced by −y², factorizes as [1 − (E + m)y][1 − (E − m)y]. -/
theorem spin_coefficient_quadratic_factorizes (m en y : ℝ) (hm : 0 < m) (hen : 0 < en) (hy : 0 < y) :
    1 - 2 * en * y + (en ^ 2 - m ^ 2) * y ^ 2 = (1 - (en + m) * y) * (1 - (en - m) * y) := by
  ring

end TheSpinCoefficientOfTheBoost
